import Mathlib

/-!
# Growth rate and defect fraction in a model of plasma-grown diamond

Diamond grows from randomly mixed adsorbates (q per area, on NN sites per area), which arrive at rate JJ·(1−q/NN), desorb at kdd·q, and are incorporated at G = kk·HH·q; HH is the gas-phase hydrogen atom density. Defects form at R = kb·q², each burying two adsorbates. Rates are per area.

qS, GS, XS are the steady values of q, G and the defect fraction R/G; lamS = kdd + kk·HH + JJ/NN. The relaxation rate √(lamS² + 8·kb·JJ) is DS or DD; uS is q − qS at time tt, initially u0. YY = kb·n·v/(kk·HH)², for growth velocity v and deposit carbon density n; XY is the corresponding defect fraction.

The last two theorems instead use G = kk·HH^aa·q and R = kb·HH^bb·q^mm, with prescribed defect fraction XX; lnqG, lnGG, lnRG are ln q, ln G, ln R.
-/

open Real

namespace GrowthRateAndDefectFractionIn

/-- For a positive initial excess u0 of adsorbates and at positive times, uS = u0·exp(−DD·tt)/(1 + 2·kb·u0·(1 − exp(−DD·tt))/DD) satisfies the relaxation equation d(uS)/d(tt) = −DD·uS − 2·kb·uS². -/
theorem adsorbate_excess_solves_relaxation_equation (kb tt u0 DD uS : ℝ) (hkb : 0 < kb) (htt : 0 < tt) (hu0 : 0 < u0) (hDD : 0 < DD)
    (hne : 1 + 2 * kb * u0 * (1 - exp ((-DD) * tt)) / DD ≠ 0)
    (euS : uS = u0 * exp ((-DD) * tt) / (1 + 2 * kb * u0 * (1 - exp ((-DD) * tt)) / DD)) :
    deriv (fun tt ↦ u0 * exp ((-DD) * tt) / (1 + 2 * kb * u0 * (1 - exp ((-DD) * tt)) / DD)) tt = (-DD) * uS - 2 * kb * uS ^ 2 := by
  subst euS
  have hder : HasDerivAt (fun tt ↦ u0 * exp ((-DD) * tt) / (1 + 2 * kb * u0 * (1 - exp ((-DD) * tt)) / DD)) _ tt :=
    (((hasDerivAt_id' _).const_mul (-DD)).exp.const_mul u0).fun_div ((((((hasDerivAt_id' _).const_mul (-DD)).exp.const_sub 1).const_mul (2 * kb * u0)).div_const DD).const_add 1) hne
  rw [hder.deriv]
  field_simp

/-- In the steady state, the defect fraction equals kb/kk² times the incorporation rate divided by the square of the hydrogen atom density. -/
theorem defect_fraction_from_incorporation_rate_and_hydrogen_density (kk kb HH JJ kdd NN lamS DS qS GS XS : ℝ) (hkk : 0 < kk) (hkb : 0 < kb) (hHH : 0 < HH)
    (hJJ : 0 < JJ) (hkdd : 0 < kdd) (hNN : 0 < NN) (elamS : lamS = kdd + kk * HH + JJ / NN)
    (eDS : DS = √(lamS ^ 2 + 8 * kb * JJ)) (eqS : qS = 2 * JJ / (lamS + DS))
    (eGS : GS = kk * HH * qS) (eXS : XS = kb * qS ^ 2 / GS) :
    XS = kb * GS / (kk ^ 2 * HH ^ 2) := by
  subst eXS eGS eqS eDS elamS
  field_simp

/-- In the steady state, the total carbon flux into the solid, counting one atom per regular incorporation and two per defect, equals kk²·HH²·XS·(1 + 2·XS)/kb. -/
theorem total_carbon_flux_from_defect_fraction_and_hydrogen_density (kk kb HH JJ kdd NN lamS DS qS GS XS : ℝ) (hkk : 0 < kk) (hkb : 0 < kb) (hHH : 0 < HH)
    (hJJ : 0 < JJ) (hkdd : 0 < kdd) (hNN : 0 < NN) (elamS : lamS = kdd + kk * HH + JJ / NN)
    (eDS : DS = √(lamS ^ 2 + 8 * kb * JJ)) (eqS : qS = 2 * JJ / (lamS + DS))
    (eGS : GS = kk * HH * qS) (eXS : XS = kb * qS ^ 2 / GS) :
    GS + 2 * kb * qS ^ 2 = kk ^ 2 * HH ^ 2 * XS * (1 + 2 * XS) / kb := by
  subst eXS eGS eqS eDS elamS
  field_simp

/-- For a positive scaled growth velocity YY, the defect fraction XY = 2·YY/(1 + √(1 + 8·YY)) solves XY·(1 + 2·XY) = YY. -/
theorem defect_fraction_solves_velocity_quadratic (YY XY : ℝ) (hYY : 0 < YY) (eXY : XY = 2 * YY / (1 + √(1 + 8 * YY))) :
    XY * (1 + 2 * XY) = YY := by
  subst eXY
  grind

/-- For power-law rates with positive orders and mm ≠ 1, the adsorbate density given by ln q = (ln XX + ln kk − ln kb + (aa − bb)·ln HH)/(mm − 1) yields the prescribed defect fraction: ln R − ln G = ln XX. -/
theorem power_law_adsorbate_density_gives_prescribed_defect_fraction (kk kb HH XX aa bb mm lnqG lnGG lnRG : ℝ) (hkk : 0 < kk) (hkb : 0 < kb) (hHH : 0 < HH)
    (hXX : 0 < XX) (haa : 0 < aa) (hbb : 0 < bb) (hmm : 0 < mm) (hne : mm - 1 ≠ 0)
    (elnqG : lnqG = (log XX + log kk - log kb + (aa - bb) * log HH) / (mm - 1))
    (elnGG : lnGG = log kk + aa * log HH + lnqG)
    (elnRG : lnRG = log kb + bb * log HH + mm * lnqG) :
    lnRG - lnGG = log XX := by
  subst elnRG elnGG elnqG
  field_simp
  ring

/-- For power-law rates with positive orders and mm ≠ 1, the logarithmic derivative HH·d(ln G)/d(HH) of the incorporation rate at fixed defect fraction equals (aa·mm − bb)/(mm − 1). -/
theorem power_law_hydrogen_exponent_at_fixed_defect_fraction (kk kb HH XX aa bb mm : ℝ) (hkk : 0 < kk) (hkb : 0 < kb) (hHH : 0 < HH) (hXX : 0 < XX)
    (haa : 0 < aa) (hbb : 0 < bb) (hmm : 0 < mm) (hne : mm - 1 ≠ 0) :
    HH * deriv (fun HH ↦ log kk + aa * log HH + (log XX + log kk - log kb + (aa - bb) * log HH) / (mm - 1)) HH = (aa * mm - bb) / (mm - 1) := by
  have hder : HasDerivAt (fun HH ↦ log kk + aa * log HH + (log XX + log kk - log kb + (aa - bb) * log HH) / (mm - 1)) _ HH :=
    ((((hasDerivAt_id' _).log (by positivity)).const_mul aa).const_add (log kk)).fun_add (((((hasDerivAt_id' _).log (by positivity)).const_mul (aa - bb)).const_add (log XX + log kk - log kb)).div_const (mm - 1))
  rw [hder.deriv]
  field_simp
  ring

end GrowthRateAndDefectFractionIn
